import Mathlib

/-!
# Effective electron repulsion at a defect with linear lattice coupling

A defect level holds n electrons and couples linearly to a lattice coordinate Q. The total energy is n·e0 + U·n(n − 1)/2 − n·Fq·Q + Ks·Q²/2. Here e0 is the energy of the first electron at Q = 0, U the repulsion of two electrons at fixed Q, Fq the force of each electron on the lattice, and Ks the spring constant.

Emin is the energy for n electrons at the relaxed coordinate Q = n·Fq/Ks; E0m, E1m and E2m are its values for 0, 1 and 2 electrons. ER = Fq²/(2Ks) is the relaxation energy for one electron. thermal is the relaxed energy with n + 1 electrons minus that with n, and mu is the Fermi level.

For a lattice coordinate with two components a and b, the electrons exert the total force Fq·(v1, v2).
-/

open Real

namespace EffectiveElectronRepulsionAtADefect

/-- The derivative of the total energy with respect to Q is the spring constant times the displacement of Q from n·Fq/Ks. -/
theorem energy_slope_in_lattice_coordinate (n e0 U Fq Ks Q : ℝ) (hn : 0 < n) (he0 : 0 < e0) (hU : 0 < U) (hFq : 0 < Fq)
    (hKs : 0 < Ks) :
    deriv (fun Q ↦ n * e0 + U * n * (n - 1) / 2 - n * Fq * Q + Ks * Q ^ 2 / 2) Q = Ks * (Q - n * Fq / Ks) := by
  have hder : HasDerivAt (fun Q ↦ n * e0 + U * n * (n - 1) / 2 - n * Fq * Q + Ks * Q ^ 2 / 2) _ Q :=
    (((hasDerivAt_id' _).const_mul (n * Fq)).const_sub (n * e0 + U * n * (n - 1) / 2)).fun_add ((((hasDerivAt_id' _).fun_pow 2).const_mul Ks).div_const 2)
  rw [hder.deriv]
  field_simp
  ring

/-- At the relaxed coordinate, the lattice terms lower the energy of the defect with n electrons by n²·ER. -/
theorem relaxed_energy_of_n_electrons (n e0 U Fq Ks ER Emin : ℝ) (hn : 0 < n) (he0 : 0 < e0) (hU : 0 < U) (hFq : 0 < Fq)
    (hKs : 0 < Ks) (eER : ER = Fq ^ 2 / (2 * Ks))
    (eEmin : Emin = n * e0 + U * n * (n - 1) / 2 - n * Fq * (n * Fq / Ks) + Ks * (n * Fq / Ks) ^ 2 / 2) :
    Emin = n * e0 + U * n * (n - 1) / 2 - n ^ 2 * ER := by
  subst eEmin eER
  field_simp
  ring

/-- The thermal level of the first electron, between the relaxed states with 0 and 1 electrons, is e0 − ER. -/
theorem thermal_level_first_electron (e0 U Fq Ks E0m E1m ER : ℝ) (he0 : 0 < e0) (hU : 0 < U) (hFq : 0 < Fq) (hKs : 0 < Ks)
    (eE0m : E0m = 0 * e0 + U * 0 * (0 - 1) / 2 - 0 * Fq * (0 * Fq / Ks) + Ks * (0 * Fq / Ks) ^ 2 / 2)
    (eE1m : E1m = 1 * e0 + U * 1 * (1 - 1) / 2 - 1 * Fq * (1 * Fq / Ks) + Ks * (1 * Fq / Ks) ^ 2 / 2)
    (eER : ER = Fq ^ 2 / (2 * Ks)) :
    E1m - E0m = e0 - ER := by
  subst eER eE1m eE0m
  field_simp
  ring

/-- The thermal level of the second electron, between the relaxed states with 1 and 2 electrons, is e0 + U − 3ER. -/
theorem thermal_level_second_electron (e0 U Fq Ks E1m E2m ER : ℝ) (he0 : 0 < e0) (hU : 0 < U) (hFq : 0 < Fq) (hKs : 0 < Ks)
    (eE1m : E1m = 1 * e0 + U * 1 * (1 - 1) / 2 - 1 * Fq * (1 * Fq / Ks) + Ks * (1 * Fq / Ks) ^ 2 / 2)
    (eE2m : E2m = 2 * e0 + U * 2 * (2 - 1) / 2 - 2 * Fq * (2 * Fq / Ks) + Ks * (2 * Fq / Ks) ^ 2 / 2)
    (eER : ER = Fq ^ 2 / (2 * Ks)) :
    E2m - E1m = e0 + U - 3 * ER := by
  subst eER eE2m eE1m
  field_simp
  ring

/-- The thermal level between n and n + 1 electrons is e0 + n·U − (2n + 1)·ER. -/
theorem thermal_level_between_n_and_n_add_one (n e0 U Fq Ks ER Emin thermal : ℝ) (hn : 0 < n) (he0 : 0 < e0) (hU : 0 < U)
    (hFq : 0 < Fq) (hKs : 0 < Ks) (eER : ER = Fq ^ 2 / (2 * Ks))
    (eEmin : Emin = n * e0 + U * n * (n - 1) / 2 - n * Fq * (n * Fq / Ks) + Ks * (n * Fq / Ks) ^ 2 / 2)
    (ethermal : thermal = (n + 1) * e0 + U * (n + 1) * (n + 1 - 1) / 2 - (n + 1) * Fq * ((n + 1) * Fq / Ks) + Ks * ((n + 1) * Fq / Ks) ^ 2 / 2 - Emin) :
    thermal = e0 + n * U - (2 * n + 1) * ER := by
  subst ethermal eEmin eER
  field_simp
  ring

/-- With mu subtracted for each electron, the relaxed energy of the singly occupied defect minus the average for the empty and doubly occupied defect is −(U − 2ER)/2, whatever the Fermi level. -/
theorem single_occupation_energy_relative_to_average (e0 U Fq Ks mu E0m E1m E2m ER : ℝ) (he0 : 0 < e0) (hU : 0 < U) (hFq : 0 < Fq)
    (hKs : 0 < Ks)
    (eE0m : E0m = 0 * e0 + U * 0 * (0 - 1) / 2 - 0 * Fq * (0 * Fq / Ks) + Ks * (0 * Fq / Ks) ^ 2 / 2)
    (eE1m : E1m = 1 * e0 + U * 1 * (1 - 1) / 2 - 1 * Fq * (1 * Fq / Ks) + Ks * (1 * Fq / Ks) ^ 2 / 2)
    (eE2m : E2m = 2 * e0 + U * 2 * (2 - 1) / 2 - 2 * Fq * (2 * Fq / Ks) + Ks * (2 * Fq / Ks) ^ 2 / 2)
    (eER : ER = Fq ^ 2 / (2 * Ks)) :
    E1m - mu - (E0m + E2m - 2 * mu) / 2 = (-(U - 2 * ER)) / 2 := by
  subst eER eE2m eE1m eE0m
  field_simp
  ring

/-- The relaxed energy of the doubly occupied defect, divided by its two electrons, is e0 + U/2 − 2ER. -/
theorem relaxed_energy_per_electron_double_occupation (e0 U Fq Ks E2m ER : ℝ) (he0 : 0 < e0) (hU : 0 < U) (hFq : 0 < Fq) (hKs : 0 < Ks)
    (eE2m : E2m = 2 * e0 + U * 2 * (2 - 1) / 2 - 2 * Fq * (2 * Fq / Ks) + Ks * (2 * Fq / Ks) ^ 2 / 2)
    (eER : ER = Fq ^ 2 / (2 * Ks)) :
    E2m / 2 = e0 + U / 2 - 2 * ER := by
  subst eER eE2m
  field_simp
  ring

/-- For a lattice coordinate with two components, the coupling and elastic energies add up to the elastic energy of the displacement from (Fq·v1/Ks, Fq·v2/Ks), minus (v1² + v2²)·ER. -/
theorem two_component_lattice_energy_complete_square (Fq Ks a b v1 v2 ER : ℝ) (hFq : 0 < Fq) (hKs : 0 < Ks) (eER : ER = Fq ^ 2 / (2 * Ks)) :
    (-Fq) * (v1 * a + v2 * b) + Ks * (a ^ 2 + b ^ 2) / 2 = Ks * ((a - Fq * v1 / Ks) ^ 2 + (b - Fq * v2 / Ks) ^ 2) / 2 - (v1 ^ 2 + v2 ^ 2) * ER := by
  subst eER
  field_simp
  ring

end EffectiveElectronRepulsionAtADefect
